import Mathlib

/-!
# Steady profile and relaxation modes of a driven solute in a closed line

A dilute solute in a line of length L and uniform cross section is driven by a constant force f towards larger x, the distance from one end. The temperature is uniform, the drift velocity is proportional to the total driving force, and solute is conserved and cannot cross the ends. th is the Boltzmann constant times the temperature, c0 the mean concentration along the line, and cf the steady concentration at x.

For the relaxation, the diffusivity is also uniform. The concentration is written as exp(a·x/2)·u, with a = f/th, which turns the no-flux condition into u′ − (a/2)·u = 0 at both ends, the prime being the derivative with respect to x. In the spatial part of u, k is the wavenumber of the trigonometric form or the inverse length in the arguments of the hyperbolic form.
-/

open Real

namespace SteadyProfileAndRelaxationModesOf

/-- For the exponential profile with mean concentration c0, the thermal energy th times the concentration gradient at x equals the force f times the concentration there. -/
theorem steady_profile_balances_diffusion_and_drift (x L c0 f th cf : ℝ) (hx : 0 < x) (hL : 0 < L) (hc0 : 0 < c0) (hf : 0 < f) (hth : 0 < th)
    (hne : exp (f / th * L) - 1 ≠ 0)
    (ecf : cf = c0 * (f / th) * L * exp (f / th * x) / (exp (f / th * L) - 1)) :
    th * deriv (fun x ↦ c0 * (f / th) * L * exp (f / th * x) / (exp (f / th * L) - 1)) x = f * cf := by
  subst ecf
  have hder : HasDerivAt (fun x ↦ c0 * (f / th) * L * exp (f / th * x) / (exp (f / th * L) - 1)) _ x :=
    (((hasDerivAt_id' _).const_mul (f / th)).exp.const_mul (c0 * (f / th) * L)).div_const (exp (f / th * L) - 1)
  rw [hder.deriv]
  field_simp

/-- For u = cos(k·x) + (a/(2k))·sin(k·x), the no-flux expression u′ − (a/2)·u at x = L equals −(k + a²/(4k))·sin(k·L). -/
theorem end_condition_expression_for_trigonometric_form (a L k : ℝ) (ha : 0 < a) (hL : 0 < L) (hk : 0 < k) :
    deriv (fun x ↦ cos (k * x) + a / (2 * k) * sin (k * x)) L - a / 2 * (cos (k * L) + a / (2 * k) * sin (k * L)) = (-(k + a ^ 2 / (4 * k))) * sin (k * L) := by
  have hder : HasDerivAt (fun x ↦ cos (k * x) + a / (2 * k) * sin (k * x)) _ L :=
    ((hasDerivAt_id' _).const_mul k).cos.fun_add (((hasDerivAt_id' _).const_mul k).sin.const_mul (a / (2 * k)))
  rw [hder.deriv]
  field_simp
  ring

/-- For u = cosh(k·x) + (a/(2k))·sinh(k·x), the no-flux expression u′ − (a/2)·u at x = L equals (k − a²/(4k))·sinh(k·L). -/
theorem end_condition_expression_for_hyperbolic_form (a L k : ℝ) (ha : 0 < a) (hL : 0 < L) (hk : 0 < k) :
    deriv (fun x ↦ cosh (k * x) + a / (2 * k) * sinh (k * x)) L - a / 2 * (cosh (k * L) + a / (2 * k) * sinh (k * L)) = (k - a ^ 2 / (4 * k)) * sinh (k * L) := by
  have hder : HasDerivAt (fun x ↦ cosh (k * x) + a / (2 * k) * sinh (k * x)) _ L :=
    ((hasDerivAt_id' _).const_mul k).cosh.fun_add (((hasDerivAt_id' _).const_mul k).sinh.const_mul (a / (2 * k)))
  rw [hder.deriv]
  field_simp
  ring

end SteadyProfileAndRelaxationModesOf
